import Mathlib

/-!
# Hydrogen diffusion at the edges of a narrow gate: steps toward the trap growth law

Atomic hydrogen released from a gate strip of width W diffuses with coefficient D, leaving interface traps of density N. No hydrogen is lost, and N times the interface hydrogen concentration, uniform across the strip, is constant. Throughout, tau = Dt, with t the stress time, and G stands for Γ(3/4)/Γ(5/4).

An assumed triangular profile of depth L = 2G√tau, closed by quarter circles at the edges, gives N² ∝ √tau·(1+y), where y = πL/(3W) = w√tau, so w = 2πG/(3W).

Using the diffusion equation instead gives N = N_w(1 + a₁√tau/W + …), with N_w the wide-gate density and (G+4/(3G))a₁ = 4/3. Adding the two edges' fields leaves a spurious surface flux beside the gate, built from time derivatives of Gaussians in the length z = px, where x is the distance from the farther edge and p≥1 an integration variable.
-/

open Real

namespace HydrogenDiffusionAtTheEdgesOf

/-- For positive tau and w, the trap density of the triangular profile, N² ∝ √tau·(1 + w√tau), has the local time exponent d ln N / d ln tau = (1 + 2y)/(4(1 + y)), with y = w√tau. -/
theorem triangular_profile_time_exponent (tau w : ℝ) (htau : 0 < tau) (hw : 0 < w) :
    tau * deriv (fun tau ↦ log (√tau * (1 + w * √tau)) / 2) tau = (1 + 2 * w * √tau) / (4 * (1 + w * √tau)) := by
  have hder : HasDerivAt (fun tau ↦ log (√tau * (1 + w * √tau)) / 2) _ tau :=
    ((((hasDerivAt_id' _).sqrt (by positivity)).fun_mul ((((hasDerivAt_id' _).sqrt (by positivity)).const_mul w).const_add 1)).log (by positivity)).div_const 2
  rw [hder.deriv]
  field_simp
  rw [Real.sq_sqrt (by positivity)]
  ring

/-- For positive z and tau, the derivative of the diffusion kernel exp(−z²/(4·tau))/√(π·tau) with respect to tau equals the kernel multiplied by (z² − 2·tau)/(4·tau²). -/
theorem gaussian_diffusion_kernel_time_derivative (z tau : ℝ) (hz : 0 < z) (htau : 0 < tau) :
    deriv (fun tau ↦ exp ((-z ^ 2) / (4 * tau)) / √(π * tau)) tau = (z ^ 2 - 2 * tau) / (4 * tau ^ 2) * exp ((-z ^ 2) / (4 * tau)) / √(π * tau) := by
  have hder : HasDerivAt (fun tau ↦ exp ((-z ^ 2) / (4 * tau)) / √(π * tau)) _ tau :=
    ((hasDerivAt_const _ (-z ^ 2)).fun_div ((hasDerivAt_id' _).const_mul 4) (by positivity)).exp.fun_div (((hasDerivAt_id' _).const_mul π).sqrt (by positivity)) (by positivity)
  rw [hder.deriv]
  field_simp
  rw [Real.sq_sqrt (by positivity)]
  ring

/-- For any positive G, the edge coefficient a₁ = 4G/(3G² + 4) satisfies the first-order equation (G + 4/(3G))·a₁ = 4/3. -/
theorem first_edge_coefficient_solves_first_order_equation (G : ℝ) (hG : 0 < G) :
    (G + 4 / (3 * G)) * 4 * G / (3 * G ^ 2 + 4) = 4 / 3 := by
  field_simp

end HydrogenDiffusionAtTheEdgesOf
